import Mathlib

/-!
# Critical frequency of the electron density tail in quantum hydrodynamics

The electron tail outside a jellium surface is treated in undamped quantum hydrodynamics (atomic units) with von Weizsäcker weight lam (λ). Ground-state potential, local potential and charge are neglected there. The ground-state density decays with constant ka (κ); mus is the chemical potential, minus the work function. At frequency om (ω), the slowest-decaying free wave component u obeys u″ = (κ²/4)(1 − ω/ω_c)u and induces a density proportional to exp(−κz/2)u; wcs is the critical frequency ω_c. Below ω_c, u has decay constant qq (q), and the induced density has decay constant ss (s). Above it, u has wave number kk (k). LL (L) is the distance from a reference plane in the tail, z = 0, to a hard wall. lamf and Wf are the weight and work function inferred from κ, k, ω; wcg is ω_c inferred from κ, s, ω.
-/

open Real

namespace CriticalFrequencyOfTheElectronDensity

/-- With chemical potential μ = −λκ²/8, the work function −μ divided by √λ equals the critical frequency ω_c = √λ κ²/8. -/
theorem critical_frequency_eq_work_function_div_sqrt_weight (lam ka mus wcs : ℝ) (hlam : 0 < lam) (hka : 0 < ka) (emus : mus = (-lam) * ka ^ 2 / 8)
    (ewcs : wcs = √lam * ka ^ 2 / 8) :
    (-mus) / √lam = wcs := by
  subst ewcs emus
  grind

/-- With ω_c = √λ κ²/8, the two expressions for the squared wave number of the tail, (κ²/4)(ω/ω_c − 1) and 2ω/√λ − κ²/4, are equal. -/
theorem squared_wave_number_forms_agree (lam ka om wcs : ℝ) (hlam : 0 < lam) (hka : 0 < ka) (hom : 0 < om)
    (ewcs : wcs = √lam * ka ^ 2 / 8) :
    ka ^ 2 / 4 * (om / wcs - 1) = 2 * om / √lam - ka ^ 2 / 4 := by
  subst ewcs
  field_simp
  ring

/-- The profile sinh q(L − z), which vanishes at the wall, has logarithmic derivative −q/tanh(qL) with respect to z at the reference plane z = 0. -/
theorem wall_solution_log_derivative_below_critical_frequency (LL qq : ℝ) (hLL : 0 < LL) (hqq : 0 < qq) (hne : sinh (qq * (LL - 0)) ≠ 0) :
    deriv (fun z ↦ sinh (qq * (LL - z))) 0 / sinh (qq * (LL - 0)) = (-qq) / tanh (qq * LL) := by
  have hder : HasDerivAt (fun z ↦ sinh (qq * (LL - z))) _ 0 :=
    (((hasDerivAt_id' _).const_sub LL).const_mul qq).sinh
  rw [hder.deriv]
  simp only [Real.sinh_eq, Real.cosh_eq, Real.tanh_eq_sinh_div_cosh]
  field_simp
  ring

/-- The standing wave sin k(L − z), which vanishes at the wall, has logarithmic derivative −k cos(kL)/sin(kL) with respect to z at the reference plane z = 0, provided sin(kL) ≠ 0. -/
theorem wall_solution_log_derivative_above_critical_frequency (kk LL : ℝ) (hkk : 0 < kk) (hLL : 0 < LL) (hne : sin (kk * (LL - 0)) ≠ 0)
    (hne1 : sin (kk * LL) ≠ 0) :
    deriv (fun z ↦ sin (kk * (LL - z))) 0 / sin (kk * (LL - 0)) = (-kk) * cos (kk * LL) / sin (kk * LL) := by
  have hder : HasDerivAt (fun z ↦ sin (kk * (LL - z))) _ 0 :=
    (((hasDerivAt_id' _).const_sub LL).const_mul kk).sin
  rw [hder.deriv]
  ring

/-- The inferred weight λ = [8ω/(4k² + κ²)]² and the inferred work function W = 8ω²κ²/(4k² + κ²)² satisfy the ground-state relation λκ²/8 = W. -/
theorem inferred_parameters_satisfy_ground_state_relation (ka om kk Wf lamf : ℝ) (hka : 0 < ka) (hom : 0 < om) (hkk : 0 < kk)
    (eWf : Wf = 8 * om ^ 2 * ka ^ 2 / (4 * kk ^ 2 + ka ^ 2) ^ 2)
    (elamf : lamf = (8 * om / (4 * kk ^ 2 + ka ^ 2)) ^ 2) :
    lamf * ka ^ 2 / 8 = Wf := by
  subst elamf eWf
  field_simp

/-- For the estimate ω_c = ωκ²/[4s(κ − s)] with s ≠ κ, the relative sensitivity (s/ω_c) ∂ω_c/∂s at fixed κ and ω equals (2s − κ)/(κ − s). -/
theorem critical_frequency_sensitivity_to_induced_decay_constant (ka om ss wcg : ℝ) (hka : 0 < ka) (hom : 0 < om) (hss : 0 < ss)
    (hne : 4 * ss * (ka - ss) ≠ 0) (hne1 : wcg ≠ 0) (hne2 : ka - ss ≠ 0)
    (ewcg : wcg = om * ka ^ 2 / (4 * ss * (ka - ss))) :
    ss * deriv (fun ss ↦ om * ka ^ 2 / (4 * ss * (ka - ss))) ss / wcg = (2 * ss - ka) / (ka - ss) := by
  subst ewcg
  have hder : HasDerivAt (fun ss ↦ om * ka ^ 2 / (4 * ss * (ka - ss))) _ ss :=
    (hasDerivAt_const _ (om * ka ^ 2)).fun_div (((hasDerivAt_id' _).const_mul 4).fun_mul ((hasDerivAt_id' _).const_sub ka)) hne
  rw [hder.deriv]
  field_simp
  ring

/-- For the estimate ω_c = ωκ²/[4s(κ − s)] with s ≠ κ, the relative sensitivity (κ/ω_c) ∂ω_c/∂κ at fixed s and ω equals −(2s − κ)/(κ − s). -/
theorem critical_frequency_sensitivity_to_ground_state_decay_constant (ka om ss wcg : ℝ) (hka : 0 < ka) (hom : 0 < om) (hss : 0 < ss)
    (hne : 4 * ss * (ka - ss) ≠ 0) (hne1 : wcg ≠ 0) (hne2 : ka - ss ≠ 0)
    (ewcg : wcg = om * ka ^ 2 / (4 * ss * (ka - ss))) :
    ka * deriv (fun ka ↦ om * ka ^ 2 / (4 * ss * (ka - ss))) ka / wcg = (-(2 * ss - ka)) / (ka - ss) := by
  subst ewcg
  have hder : HasDerivAt (fun ka ↦ om * ka ^ 2 / (4 * ss * (ka - ss))) _ ka :=
    (((hasDerivAt_id' _).fun_pow 2).const_mul om).fun_div (((hasDerivAt_id' _).sub_const ss).const_mul (4 * ss)) hne
  rw [hder.deriv]
  field_simp
  ring

end CriticalFrequencyOfTheElectronDensity
